import Mathlib

/-!
# Stepwise bond enthalpies of trimethylantimony and their mean

Gaseous trimethylantimony, Sb(CH₃)₃, loses its three methyl radicals one at a time, leaving a free gaseous antimony atom. All species are ideal gases with thermally populated internal states at one common temperature.

f0, f1, f2 and f3 are the molar formation enthalpies of gaseous Sb, SbCH₃, Sb(CH₃)₂ and Sb(CH₃)₃, and r is that of the gaseous methyl radical. The enthalpy of each step is the formation enthalpies of its products minus that of its reactant. The mean bond enthalpy is (f0 + 3r − f3)/3, one third of the total for the three steps.

The straight line through f0 and f3, as a function of the number of methyl groups, has the value (2f0 + f3)/3 at one group and (f0 + 2f3)/3 at two. The offset of SbCH₃ or Sb(CH₃)₂ is its formation enthalpy minus the line's value there.
-/

open Real

namespace StepwiseBondEnthalpiesOfTrimethylantimonyAnd

/-- The enthalpy of the first step, Sb(CH₃)₃ → Sb(CH₃)₂ + CH₃, equals the mean bond enthalpy plus the offset of Sb(CH₃)₂. -/
theorem first_step_eq_mean_add_dimethyl_offset (r f0 f2 f3 : ℝ) :
    f2 + r - f3 = (f0 + 3 * r - f3) / 3 + (f2 - (f0 + 2 * f3) / 3) := by
  ring

/-- The enthalpy of the second step, Sb(CH₃)₂ → SbCH₃ + CH₃, equals the mean bond enthalpy plus the offset of SbCH₃ minus the offset of Sb(CH₃)₂. -/
theorem second_step_eq_mean_add_monomethyl_offset_sub_dimethyl_offset (r f0 f1 f2 f3 : ℝ) :
    f1 + r - f2 = (f0 + 3 * r - f3) / 3 + (f1 - (2 * f0 + f3) / 3) - (f2 - (f0 + 2 * f3) / 3) := by
  ring

/-- The enthalpy of the third step, SbCH₃ → Sb + CH₃, equals the mean bond enthalpy minus the offset of SbCH₃. -/
theorem third_step_eq_mean_sub_monomethyl_offset (r f0 f1 f3 : ℝ) :
    f0 + r - f1 = (f0 + 3 * r - f3) / 3 - (f1 - (2 * f0 + f3) / 3) := by
  ring

end StepwiseBondEnthalpiesOfTrimethylantimonyAnd
